import Mathlib

/-!
# The Scharfetter–Gummel flux in one cell

Nondegenerate electrons drift and diffuse along x in steady state, at uniform temperature T, with constant diffusion coefficient D and band parameters, and without generation or recombination. With elementary charge q, density n and potential ψ in units of kT/q, the Einstein relation gives the current density J = qD(n′ − nψ′), where primes denote d/dx. In the first theorem x is dimensionless.

In a cell of width h, ψ is linear and rises by d from the left node to the right. The distance from the left node, divided by h, is s. The densities at the left and right nodes are na and nb, and prof is the density n at s. Thus dn/ds − d·prof equals Jh/(qD). The Bernoulli function is B(z) = z/(eᶻ − 1), so B(d) = d/(exp(d) − 1) and B(−d) = d/(1 − exp(−d)).
-/

open Real

namespace TheScharfetterGummelFluxInOne

/-- For the particular density n = 2 + sin x and potential ψ = x², at x > 0, the expression exp(ψ)·(n·exp(−ψ))′ equals cos x − 2x(2 + sin x), which is the drift-diffusion combination n′ − nψ′. -/
theorem integrating_factor_form_of_current_for_sample_profile (x : ℝ) (hx : 0 < x) :
    exp (x ^ 2) * deriv (fun x ↦ (2 + sin x) * exp (-x ^ 2)) x = cos x - 2 * x * (2 + sin x) := by
  have hder : HasDerivAt (fun x ↦ (2 + sin x) * exp (-x ^ 2)) _ x :=
    ((hasDerivAt_id' _).sin.const_add 2).fun_mul ((hasDerivAt_id' _).fun_pow 2).fun_neg.exp
  rw [hder.deriv]
  simp only [Real.exp_add, Real.exp_sub, Real.exp_neg]
  field_simp
  ring

/-- For a positive potential step d, the Bernoulli function satisfies B(−d) = exp(d)·B(d). -/
theorem bernoulli_neg_eq_exp_mul_bernoulli (d : ℝ) (hd : 0 < d) (hne : 1 - exp (-d) ≠ 0) (hne1 : exp d - 1 ≠ 0) :
    d / (1 - exp (-d)) = exp d * d / (exp d - 1) := by
  simp only [Real.exp_add, Real.exp_sub, Real.exp_neg]
  field_simp

/-- For positive s, d, na and nb, the density profile n(s) = na + (nb − na)(exp(d·s) − 1)/(exp(d) − 1) gives dn/ds − d·n = nb·B(d) − na·B(−d). Its current in units of qD/h is thus the Scharfetter–Gummel flux, independent of s. -/
theorem exponential_profile_carries_scharfetter_gummel_flux (s d na nb prof : ℝ) (hs : 0 < s) (hd : 0 < d) (hna : 0 < na) (hnb : 0 < nb)
    (hne : exp d - 1 ≠ 0) (hne1 : 1 - exp (-d) ≠ 0)
    (eprof : prof = na + (nb - na) * (exp (d * s) - 1) / (exp d - 1)) :
    deriv (fun s ↦ na + (nb - na) * (exp (d * s) - 1) / (exp d - 1)) s - d * prof = nb * d / (exp d - 1) - na * d / (1 - exp (-d)) := by
  subst eprof
  have hder : HasDerivAt (fun s ↦ na + (nb - na) * (exp (d * s) - 1) / (exp d - 1)) _ s :=
    (((((hasDerivAt_id' _).const_mul d).exp.sub_const 1).const_mul (nb - na)).div_const (exp d - 1)).const_add na
  rw [hder.deriv]
  simp only [Real.exp_add, Real.exp_sub, Real.exp_neg]
  field_simp
  ring

end TheScharfetterGummelFluxInOne
